import Mathlib

/-!
# Torque density and characteristic polynomial of a weakly anisotropic elastic film

A homogeneous, linearly elastic film is in plane stress, with in-plane stress components s11, s22 and s12. It is pulled along axis 2, and its compliant axis lies at the angle pz from the pull, counterclockwise. The complementary energy density is assumed to be that of an isotropic film, with Young's modulus E0 and Poisson's ratio nu, plus one anisotropic term of strength dl. Its derivative with respect to pz at fixed stress is the torque density in the material.

In Lekhnitskii's method, the stress potentials depend on x₁ + μx₂, where μ is a root of a quartic characteristic polynomial. Here xm is the variable of that polynomial, taken as real, and the polynomial is multiplied by E0. Its coefficients contain cs = dl·cos(2·pz) and gs = −dl·sin(2·pz), which enter as arbitrary real numbers.
-/

open Real

namespace TorqueDensityAndCharacteristicPolynomialOf

/-- The derivative of the complementary energy density with respect to the angle of the compliant axis, at fixed stress, is −dl/E0 times (s11 + s22) times [(s22 − s11) sin(2·pz) + 2·s12 cos(2·pz)]. -/
theorem deriv_complementary_energy_wrt_compliant_axis_angle (s11 s22 s12 pz nu E0 dl : ℝ) (hE0 : 0 < E0) (hdl : 0 < dl) :
    deriv (fun pz ↦ (s11 ^ 2 + s22 ^ 2 - 2 * nu * s11 * s22 + 2 * (1 + nu) * s12 ^ 2) / (2 * E0) + dl / (2 * E0) * (s11 + s22) * ((s22 - s11) * cos (2 * pz) - 2 * s12 * sin (2 * pz))) pz = (-dl) / E0 * (s11 + s22) * ((s22 - s11) * sin (2 * pz) + 2 * s12 * cos (2 * pz)) := by
  have hder : HasDerivAt (fun pz ↦ (s11 ^ 2 + s22 ^ 2 - 2 * nu * s11 * s22 + 2 * (1 + nu) * s12 ^ 2) / (2 * E0) + dl / (2 * E0) * (s11 + s22) * ((s22 - s11) * cos (2 * pz) - 2 * s12 * sin (2 * pz))) _ pz :=
    (((((hasDerivAt_id' _).const_mul 2).cos.const_mul (s22 - s11)).fun_sub (((hasDerivAt_id' _).const_mul 2).sin.const_mul (2 * s12))).const_mul (dl / (2 * E0) * (s11 + s22))).const_add ((s11 ^ 2 + s22 ^ 2 - 2 * nu * s11 * s22 + 2 * (1 + nu) * s12 ^ 2) / (2 * E0))
  rw [hder.deriv]
  ring

/-- The characteristic quartic of the anisotropic film is the product of xm² + 1 and a quadratic that contains the anisotropy coefficients cs and gs. -/
theorem characteristic_quartic_factorization (xm cs gs : ℝ) :
    (1 - cs) * xm ^ 4 - 2 * gs * xm ^ 3 + 2 * xm ^ 2 - 2 * gs * xm + 1 + cs = (xm ^ 2 + 1) * ((1 - cs) * xm ^ 2 - 2 * gs * xm + 1 + cs) := by
  ring

end TorqueDensityAndCharacteristicPolynomialOf
